import Mathlib

/-!
# Elastic strain, stress and energy of a misfitting oxide sphere in silicon

An oxide sphere sits in a slightly too small spherical hole in unbounded silicon. Both materials are isotropic and linearly elastic, and strains are small. Ra is the radius of the relaxed, empty hole, and rr is the distance from its centre. The linear unconstrained misfit ee is defined by the free oxide having (1 + ee)³ times the volume of the relaxed hole. The constrained strain cc is defined by the oxide pushing the wall of the hole outward by cc·Ra. The silicon is displaced radially by u = cc·Ra³/rr², and th = du/drr + 2u/rr is its dilation. Kp is the bulk modulus of the oxide, Km the bulk modulus of silicon and Gm the shear modulus of silicon. Tensile stress counts as positive.
-/

open Real

namespace ElasticStrainStressAndEnergyOf

/-- The radial displacement cc·Ra³/rr² has zero dilation at every distance rr > 0. -/
theorem dilation_in_silicon_eq_zero (cc rr Ra u th : ℝ) (hcc : 0 < cc) (hrr : 0 < rr) (hRa : 0 < Ra)
    (eu : u = cc * Ra ^ 3 / rr ^ 2)
    (eth : th = deriv (fun rr ↦ cc * Ra ^ 3 / rr ^ 2) rr + 2 * u / rr) :
    th = 0 := by
  subst eth eu
  have hder : HasDerivAt (fun rr ↦ cc * Ra ^ 3 / rr ^ 2) _ rr :=
    (hasDerivAt_const _ (cc * Ra ^ 3)).fun_div ((hasDerivAt_id' _).fun_pow 2) (by positivity)
  rw [hder.deriv]
  field_simp
  ring

/-- For the displacement cc·Ra³/rr², the radial stress in the silicon at the wall of the hole is −4·Gm·cc. -/
theorem radial_stress_at_hole_wall (Gm Km cc Ra : ℝ) (hGm : 0 < Gm) (hKm : 0 < Km) (hcc : 0 < cc) (hRa : 0 < Ra) :
    (Km - 2 * Gm / 3) * (deriv (fun rr ↦ cc * Ra ^ 3 / rr ^ 2) Ra + 2 * (cc * Ra ^ 3 / Ra ^ 2) / Ra) + 2 * Gm * deriv (fun rr ↦ cc * Ra ^ 3 / rr ^ 2) Ra = (-4) * Gm * cc := by
  have hder : HasDerivAt (fun rr ↦ cc * Ra ^ 3 / rr ^ 2) _ Ra :=
    (hasDerivAt_const _ (cc * Ra ^ 3)).fun_div ((hasDerivAt_id' _).fun_pow 2) (by positivity)
  rw [hder.deriv]
  field_simp
  ring

/-- For the displacement cc·Ra³/rr², the elastic energy density in the silicon at the wall of the hole is 6·Gm·cc². -/
theorem silicon_energy_density_at_hole_wall (Gm Km cc Ra : ℝ) (hGm : 0 < Gm) (hKm : 0 < Km) (hcc : 0 < cc) (hRa : 0 < Ra) :
    Km * (deriv (fun rr ↦ cc * Ra ^ 3 / rr ^ 2) Ra + 2 * (cc * Ra ^ 3 / Ra ^ 2) / Ra) ^ 2 / 2 + 2 * Gm / 3 * (deriv (fun rr ↦ cc * Ra ^ 3 / rr ^ 2) Ra - cc * Ra ^ 3 / Ra ^ 2 / Ra) ^ 2 = 6 * Gm * cc ^ 2 := by
  have hder : HasDerivAt (fun rr ↦ cc * Ra ^ 3 / rr ^ 2) _ Ra :=
    (hasDerivAt_const _ (cc * Ra ^ 3)).fun_div ((hasDerivAt_id' _).fun_pow 2) (by positivity)
  rw [hder.deriv]
  field_simp
  ring

/-- At the constrained strain cc = 3·Kp·ee/(3·Kp + 4·Gm), the elastic energies of the oxide, 9·Kp·(ee − cc)²/2, and of the silicon, 6·Gm·cc², each per volume of the hole, add up to 18·Kp·Gm·ee²/(3·Kp + 4·Gm). -/
theorem elastic_energy_per_hole_volume (Kp Gm ee : ℝ) (hKp : 0 < Kp) (hGm : 0 < Gm) (hee : 0 < ee) :
    9 * Kp * (ee - 3 * Kp * ee / (3 * Kp + 4 * Gm)) ^ 2 / 2 + 6 * Gm * (3 * Kp * ee / (3 * Kp + 4 * Gm)) ^ 2 = 18 * Kp * Gm * ee ^ 2 / (3 * Kp + 4 * Gm) := by
  field_simp
  ring

/-- The ratio of misfit to oxide pressure, (3·Kp + 4·Gm)/(12·Kp·Gm), is the sum of the silicon's part 1/(4·Gm) and the oxide's part 1/(3·Kp). -/
theorem misfit_per_pressure_eq_sum_of_compliances (Kp Gm : ℝ) (hKp : 0 < Kp) (hGm : 0 < Gm) :
    (3 * Kp + 4 * Gm) / (12 * Kp * Gm) = 1 / (4 * Gm) + 1 / (3 * Kp) := by
  field_simp
  ring

end ElasticStrainStressAndEnergyOf
